import Mathlib

/-!
# Second-harmonic and sum-frequency intensities in a nonlinear crystal

Plane waves cross a lossless crystal of length ell with no generated wave at entry. Real fields are E + c.c., and the nonlinear polarization is 2·e0·ds·(real field)², with ds the effective nonlinear coefficient, e0 the vacuum permittivity and cc the vacuum speed of light.

Doubling: the pump has angular frequency w, intensity J1 and index n1; the harmonic has index n2. For a constant pump, keeping the envelope's second derivative multiplies the harmonic amplitude by 1/(1 − δ), δ = (n2 − n1)/(2·n2).

Sum-frequency mixing: constant pumps have intensities J1, J2 and indices n1, n2; the generated wave has angular frequency w3 and index n3.

Depleted pump, doubling at phase matching: x = 2·w·ds·A0·z/(n·cc), with z the distance from entry, A0 the pump amplitude there and n the common index. Relative to A0, the pump amplitude is 1/cosh x and the harmonic amplitude has magnitude tanh x.
-/

open Real

namespace SecondHarmonicAndSumFrequencyIntensities

/-- Inserting the pump intensity into the slowly-varying-envelope expression for the harmonic intensity gives the prefactor 2·w²·ds²·ell²·J1²/(e0·cc³·n1²·n2). This prefactor multiplies sinc² of half the phase mismatch over the crystal. -/
theorem second_harmonic_intensity_prefactor (n1 n2 w ds e0 cc ell J1 : ℝ) (hn1 : 0 < n1) (hn2 : 0 < n2) (hw : 0 < w) (hds : 0 < ds)
    (he0 : 0 < e0) (hcc : 0 < cc) (hell : 0 < ell) (hJ1 : 0 < J1) :
    2 * n2 * e0 * cc * (2 * w * ds * ell / (n2 * cc)) ^ 2 * (J1 / (2 * n1 * e0 * cc)) ^ 2 = 2 * w ^ 2 * ds ^ 2 * ell ^ 2 * J1 ^ 2 / (e0 * cc ^ 3 * n1 ^ 2 * n2) := by
  field_simp

/-- The correction factor 1/(1 − δ) of the harmonic amplitude, with δ = (n2 − n1)/(2·n2), equals 2·n2/(n1 + n2). -/
theorem harmonic_amplitude_correction_eq_index_ratio (n1 n2 : ℝ) (hn1 : 0 < n1) (hn2 : 0 < n2) (hne : 1 - (n2 - n1) / (2 * n2) ≠ 0) :
    1 / (1 - (n2 - n1) / (2 * n2)) = 2 * n2 / (n1 + n2) := by
  grind

/-- Inserting the two pump intensities into the slowly-varying-envelope expression for the sum-frequency intensity gives the prefactor 2·w3²·ds²·ell²·J1·J2/(e0·cc³·n1·n2·n3). This prefactor multiplies sinc² of half the phase mismatch over the crystal. -/
theorem sum_frequency_intensity_prefactor (n1 n2 n3 w3 ds e0 cc ell J1 J2 : ℝ) (hn1 : 0 < n1) (hn2 : 0 < n2) (hn3 : 0 < n3)
    (hw3 : 0 < w3) (hds : 0 < ds) (he0 : 0 < e0) (hcc : 0 < cc) (hell : 0 < ell)
    (hJ1 : 0 < J1) (hJ2 : 0 < J2) :
    2 * n3 * e0 * cc * (2 * w3 * ds * ell / (n3 * cc)) ^ 2 * (J1 / (2 * n1 * e0 * cc)) * (J2 / (2 * n2 * e0 * cc)) = 2 * w3 ^ 2 * ds ^ 2 * ell ^ 2 * J1 * J2 / (e0 * cc ^ 3 * n1 * n2 * n3) := by
  field_simp

/-- For x > 0, the derivative of the relative pump amplitude 1/cosh x with respect to x is minus the product of tanh x and 1/cosh x. -/
theorem deriv_depleted_pump_amplitude (x : ℝ) (hx : 0 < x) :
    deriv (fun x ↦ 1 / cosh x) x = (-tanh x) / cosh x := by
  have hder : HasDerivAt (fun x ↦ 1 / cosh x) _ x :=
    (hasDerivAt_const _ 1).fun_div (hasDerivAt_id' _).cosh (by positivity)
  rw [hder.deriv]
  simp only [Real.sinh_eq, Real.cosh_eq, Real.tanh_eq_sinh_div_cosh]
  field_simp
  ring

end SecondHarmonicAndSumFrequencyIntensities
